import Mathlib

/-!
# Finite branches and clusters in a curing epoxy–amine network

A diamine with four N–H sites cures with a diepoxide. Sites of each kind react at random with equal reactivity, and finite clusters contain no rings. r is the initial ratio of N–H to epoxide sites, s the fraction of N–H sites that have reacted, and q = r·s². f is the probability that an arm of a diamine molecule leads to a finite branch, an unreacted arm included; it obeys f = 1 − q + q·f³.

The finite clusters are counted by a generating function in which the exponents of two variables give the numbers of free N–H and free epoxide sites. X and Y are the values of these variables, in that order, at conversion s on a characteristic curve of its rate equation, and xs and ys are their values at the start of the curve, s = 0.
-/

open Real

namespace FiniteBranchesAndClustersInA

/-- The polynomial q·f³ − f + 1 − q, which vanishes when f obeys the finite-branch equation, is the product of f − 1 and q·f² + q·f − 1 + q. -/
theorem finite_branch_polynomial_factorization (f q : ℝ) (hf : 0 < f) (hq : 0 < q) :
    q * f ^ 3 - f + 1 - q = (f - 1) * (q * f ^ 2 + q * f - 1 + q) := by
  ring

/-- For X = (xs − s·ys)/(1 − s), the derivative of the N–H variable with respect to the conversion s, at fixed xs and ys, is (X − ys)/(1 − s). -/
theorem deriv_amine_variable_along_characteristic (s xs ys X : ℝ) (hs : 0 < s) (hxs : 0 < xs) (hys : 0 < ys) (hne : 1 - s ≠ 0)
    (eX : X = (xs - s * ys) / (1 - s)) :
    deriv (fun s ↦ (xs - s * ys) / (1 - s)) s = (X - ys) / (1 - s) := by
  subst eX
  have hder : HasDerivAt (fun s ↦ (xs - s * ys) / (1 - s)) _ s :=
    (((hasDerivAt_id' _).mul_const ys).const_sub xs).fun_div ((hasDerivAt_id' _).const_sub 1) hne
  rw [hder.deriv]
  field_simp
  ring

/-- For Y = (ys − r·s·xs³)/(1 − r·s), the derivative of the epoxide variable with respect to the conversion s, at fixed r, xs and ys, is r·(Y − xs³)/(1 − r·s). -/
theorem deriv_epoxide_variable_along_characteristic (s r xs ys Y : ℝ) (hs : 0 < s) (hr : 0 < r) (hxs : 0 < xs) (hys : 0 < ys)
    (hne : 1 - r * s ≠ 0) (eY : Y = (ys - r * s * xs ^ 3) / (1 - r * s)) :
    deriv (fun s ↦ (ys - r * s * xs ^ 3) / (1 - r * s)) s = r * (Y - xs ^ 3) / (1 - r * s) := by
  subst eY
  have hder : HasDerivAt (fun s ↦ (ys - r * s * xs ^ 3) / (1 - r * s)) _ s :=
    ((((hasDerivAt_id' _).const_mul r).mul_const (xs ^ 3)).const_sub ys).fun_div (((hasDerivAt_id' _).const_mul r).const_sub 1) hne
  rw [hder.deriv]
  field_simp
  ring

end FiniteBranchesAndClustersInA
